import Mathlib

/-!
# Algebraic steps toward the effective ion–ion pair potential and its Friedel tail

Static ions of valence Zs, with volume Oms per ion, interact through a ground-state electron gas with Hartree screening, to second order in a local pseudopotential. The electrons have mass ms and Fermi wavenumber kf; hb is ħ, and es is the squared elementary charge divided by 4πε₀. At wavenumber q, vc = 4π·es/q² is the Coulomb interaction, ch = −χ₀ is minus the Lindhard response, and ε = 1 + vc·ch is the dielectric function. The pseudopotential has the Fourier transform v̂ = −Zs·vc·cs, which defines cs. Ws = |v̂|/Oms is the magnitude of the bare form factor, and vh is v̂ at q = 2·kf. A Friedel tail A·cos(2·kf·r)/r³ at large distance r has amplitude A; AK is the tail amplitude of the real-space response kernel. All variables in the theorems are assumed positive.
-/

open Real

namespace AlgebraicStepsTowardTheEffectiveIon

/-- At one wavenumber, the second-order level-shift term (Oms/2)·χ₀·(Ws/ε)² minus the doubly counted Hartree term (Oms/2)·vc·(χ₀·Ws/ε)² equals the energy–wavenumber characteristic (Oms/2)·Ws²·χ₀/ε. -/
theorem level_shift_minus_hartree_term_eq_energy_wavenumber_characteristic (vc ch Ws Oms : ℝ) (hvc : 0 < vc) (hch : 0 < ch) (hWs : 0 < Ws) (hOms : 0 < Oms) :
    Oms / 2 * (-ch) * (Ws / (1 + vc * ch)) ^ 2 - Oms / 2 * vc * (ch * Ws / (1 + vc * ch)) ^ 2 = Oms / 2 * Ws ^ 2 * (-ch) / (1 + vc * ch) := by
  field_simp
  ring

/-- The Fourier transform of the pair potential, the direct repulsion Zs²·vc plus the electron-mediated term v̂²·χ₀/ε, equals 4π·Zs²·es·[(1 − cs²)/q² + cs²/(q² + 4π·es·ch)]. -/
theorem pair_potential_transform_eq_core_term_add_screened_term (q Zs ch es cs : ℝ) (hq : 0 < q) (hZs : 0 < Zs) (hch : 0 < ch) (hes : 0 < es)
    (hcs : 0 < cs) :
    Zs ^ 2 * 4 * π * es / q ^ 2 + (Zs * 4 * π * es * cs / q ^ 2) ^ 2 * (-ch) / (1 + 4 * π * es * ch / q ^ 2) = 4 * π * Zs ^ 2 * es * ((1 - cs ^ 2) / q ^ 2 + cs ^ 2 / (q ^ 2 + 4 * π * es * ch)) := by
  field_simp
  ring

/-- At fixed vc, the derivative of ch/(1 + vc·ch), which is minus the screened response χ₀/ε, with respect to ch = −χ₀ equals 1/ε². -/
theorem deriv_neg_screened_response_wrt_neg_response_eq_inv_dielectric_sq (vc ch : ℝ) (hvc : 0 < vc) (hch : 0 < ch) :
    deriv (fun ch ↦ ch / (1 + vc * ch)) ch = 1 / (1 + vc * ch) ^ 2 := by
  have hder : HasDerivAt (fun ch ↦ ch / (1 + vc * ch)) _ ch :=
    (hasDerivAt_id' _).fun_div (((hasDerivAt_id' _).const_mul vc).const_add 1) (by positivity)
  rw [hder.deriv]
  ring

/-- With the volume per ion Ω₀ = 3π²·Zs/kf³, the Fermi-level density of states per volume D = ms·kf/(π²·hb²) and the Fermi energy E_F = hb²·kf²/(2·ms), the prefactor Ω₀²·D·(2·kf)³/(4π) equals 9π·Zs²/E_F. -/
theorem friedel_prefactor_in_terms_of_fermi_energy (kf ms hb Zs : ℝ) (hkf : 0 < kf) (hms : 0 < ms) (hhb : 0 < hb) (hZs : 0 < Zs) :
    (3 * π ^ 2 * Zs / kf ^ 3) ^ 2 * (ms * kf / (π ^ 2 * hb ^ 2)) * (2 * kf) ^ 3 / (4 * π) = 9 * π * Zs ^ 2 / (hb ^ 2 * kf ^ 2 / (2 * ms)) := by
  field_simp
  ring

/-- With vc, χ₀ and ε taken at q = 2·kf, the value A = AK·vh/ε² satisfies the matching equation AK·vh/ε + χ₀·vc·A = A for the tail amplitude of an ion's screening cloud. -/
theorem cloud_tail_amplitude_satisfies_matching_equation (vc ch AK vh : ℝ) (hvc : 0 < vc) (hch : 0 < ch) (hAK : 0 < AK) (hvh : 0 < vh) :
    AK * vh / (1 + vc * ch) - ch * vc * AK * vh / (1 + vc * ch) ^ 2 = AK * vh / (1 + vc * ch) ^ 2 := by
  field_simp
  ring

end AlgebraicStepsTowardTheEffectiveIon
